import Mathlib

/-!
# Vertical displacement in a depleted film under a high-permittivity layer

A depleted semiconductor film (heights −da < y < 0, absolute permittivity pa, charge per area s, uniform charge density s/da) lies under a charge-free insulating layer (0 < y < db, permittivity pb), between electrodes at x = 0 and x = L. Fields are static and the media are linear dielectrics. Write S = pa·da + pb·db and η = pb·db/S.

In a closed stack, with no flux through the outer faces, Gauss's law requires the vertical displacement far from the electrodes to have y-derivative (charge density) − (permittivity)·s/S. This displacement is ηs(1 + y/da) in the film and ηs(1 − y/db) in the layer.

In an open stack, with vacuum of permittivity pv above, the potential mode sin(kx) of wavenumber k has a height profile in the layer proportional to pb·cosh(k(db − y)) + pv·sinh(k(db − y)).
-/

open Real

namespace VerticalDisplacementInADepletedFilm

/-- The linear expression ηs(1 + y/da) for the vertical displacement in the film, continued to y > 0, has y-derivative s/da − pa·s/S, the film's charge density minus pa·s/S. -/
theorem slope_of_film_displacement_expression (y s pa pb da db : ℝ) (hy : 0 < y) (hs : 0 < s) (hpa : 0 < pa) (hpb : 0 < pb)
    (hda : 0 < da) (hdb : 0 < db) :
    deriv (fun y ↦ s * pb * db / (pa * da + pb * db) * (1 + y / da)) y = s / da - pa * s / (pa * da + pb * db) := by
  have hder : HasDerivAt (fun y ↦ s * pb * db / (pa * da + pb * db) * (1 + y / da)) _ y :=
    (((hasDerivAt_id' _).div_const da).const_add 1).const_mul (s * pb * db / (pa * da + pb * db))
  rw [hder.deriv]
  field_simp
  ring

/-- For y > 0, the expression ηs(1 − y/db) for the vertical displacement in the charge-free layer has y-derivative −pb·s/S. -/
theorem slope_of_layer_displacement_expression (y s pa pb da db : ℝ) (hy : 0 < y) (hs : 0 < s) (hpa : 0 < pa) (hpb : 0 < pb)
    (hda : 0 < da) (hdb : 0 < db) :
    deriv (fun y ↦ s * pb * db / (pa * da + pb * db) * (1 - y / db)) y = (-pb) * s / (pa * da + pb * db) := by
  have hder : HasDerivAt (fun y ↦ s * pb * db / (pa * da + pb * db) * (1 - y / db)) _ y :=
    (((hasDerivAt_id' _).div_const db).const_sub 1).const_mul (s * pb * db / (pa * da + pb * db))
  rw [hder.deriv]
  field_simp

/-- For the mode profile φ(y) = pb·cosh(k(db − y)) + pv·sinh(k(db − y)), the vertical displacement −pb·φ′(0) at the bottom of the layer, divided by k·φ(0) (assumed nonzero), equals pb·(pv + pb·tanh(k·db))/(pb + pv·tanh(k·db)). -/
theorem effective_permittivity_of_layer_under_vacuum (k pb pv db : ℝ) (hk : 0 < k) (hpb : 0 < pb) (hpv : 0 < pv) (hdb : 0 < db)
    (hne : k * (pb * cosh (k * (db - 0)) + pv * sinh (k * (db - 0))) ≠ 0) :
    (-pb) * deriv (fun y ↦ pb * cosh (k * (db - y)) + pv * sinh (k * (db - y))) 0 / (k * (pb * cosh (k * (db - 0)) + pv * sinh (k * (db - 0)))) = pb * (pv + pb * tanh (k * db)) / (pb + pv * tanh (k * db)) := by
  have hder : HasDerivAt (fun y ↦ pb * cosh (k * (db - y)) + pv * sinh (k * (db - y))) _ 0 :=
    ((((hasDerivAt_id' _).const_sub db).const_mul k).cosh.const_mul pb).fun_add ((((hasDerivAt_id' _).const_sub db).const_mul k).sinh.const_mul pv)
  rw [hder.deriv]
  simp only [Real.sinh_eq, Real.cosh_eq, Real.tanh_eq_sinh_div_cosh]
  field_simp
  ring

end VerticalDisplacementInADepletedFilm
